import Mathlib

/-!
# Ga supply for AlGaAs layers under surface segregation

An AlGaAs alloy is grown on AlAs, one monolayer after another. While a layer forms, a fixed fraction of the available Ga (already floating or newly supplied) floats up onto its surface, and the rest is locked into the layer. No Ga is lost, and Al fills the remaining cation sites.

x is the target Ga fraction of the cation sites in the alloy. q is the floating fraction: in the first theorem it is the same for all layers, in the second it belongs to the layer being formed, and p is that of the layer before. Ga amounts are in monolayers, one Ga atom per cation site of a layer. z is the variable of the generating function in which the coefficient of zⁿ is the net Ga supply for layer n, counted from the first alloy layer and including any dose given just before the layer forms.
-/

open Real

namespace GaSupplyForAlgaasLayersUnder

/-- For a box profile of four alloy layers with Ga fraction x, the derivative of the supply's generating function at z = 0, which is the net Ga supply for the first layer, equals x + qx/(1 − q). -/
theorem first_layer_ga_supply_for_four_layer_box (x q : ℝ) (hx : 0 < x) (hq : 0 < q) (hne : 1 - q ≠ 0) :
    deriv (fun z ↦ (1 - q * z) / (1 - q) * x * (z - z ^ 5) / (1 - z)) 0 = x + q * x / (1 - q) := by
  have hder : HasDerivAt (fun z ↦ (1 - q * z) / (1 - q) * x * (z - z ^ 5) / (1 - z)) _ 0 :=
    ((((((hasDerivAt_id' _).const_mul q).const_sub 1).div_const (1 - q)).mul_const x).fun_mul ((hasDerivAt_id' _).fun_sub ((hasDerivAt_id' _).fun_pow 5))).fun_div ((hasDerivAt_id' _).const_sub 1) (by positivity)
  rw [hder.deriv]
  field_simp
  ring

/-- If the layer before has Ga fraction x and thus xp/(1 − p) of Ga floating on it, a Ga supply of x + x(q/(1 − q) − p/(1 − p)) gives the layer being formed the Ga fraction x as well. -/
theorem ga_fraction_kept_when_floating_fraction_changes (x q p : ℝ) (hx : 0 < x) (hq : 0 < q) (hp : 0 < p) (hne : 1 - p ≠ 0) (hne1 : 1 - q ≠ 0) :
    (1 - q) * (x * p / (1 - p) + x + x * (q / (1 - q) - p / (1 - p))) = x := by
  field_simp
  ring

end GaSupplyForAlgaasLayersUnder
